import Mathlib

/-!
# Apparent carrier lifetime under an exponentially decaying flash

A wafer is illuminated by a flash whose photogeneration rate per volume is G0·exp(−t/tf) at time t after its start. The excess electrons recombine with a constant effective lifetime tau. Densities and rates are averages over the wafer thickness.

G0 is the generation rate at t = 0, and tf is the time in which the generation rate falls to 1/e of its value. The excess electron density at time t is ex. The apparent lifetime y is the ratio of ex to the generation rate at the same time, and y0 is its value at t = 0. The constant k is 1/tau − 1/tf. For tau < tf, the apparent lifetime tends at late times to yy = 1/k, from which the effective lifetime is recovered as yy·tf/(yy + tf), the corrected lifetime.
-/

open Real

namespace ApparentCarrierLifetimeUnderAnExponentially

/-- For tau ≠ tf, the excess electron density G0·exp(−t/tf)·y, with y = (1 − exp(−k·t))/k + y0·exp(−k·t), satisfies the carrier balance: its time derivative equals the generation rate minus the density divided by tau. -/
theorem excess_density_satisfies_carrier_balance (t tau tf G0 y0 k y ex : ℝ) (ht : 0 < t) (htau : 0 < tau) (htf : 0 < tf) (hG0 : 0 < G0)
    (hy0 : 0 < y0) (hne : k ≠ 0) (hne1 : 1 / tau - 1 / tf ≠ 0) (ek : k = 1 / tau - 1 / tf)
    (ey : y = (1 - exp ((-k) * t)) / k + y0 * exp ((-k) * t))
    (eex : ex = G0 * exp ((-t) / tf) * y) :
    deriv (fun t ↦ G0 * exp ((-t) / tf) * ((1 - exp ((-(1 / tau - 1 / tf)) * t)) / (1 / tau - 1 / tf) + y0 * exp ((-(1 / tau - 1 / tf)) * t))) t = G0 * exp ((-t) / tf) - ex / tau := by
  subst eex ey ek
  have hder : HasDerivAt (fun t ↦ G0 * exp ((-t) / tf) * ((1 - exp ((-(1 / tau - 1 / tf)) * t)) / (1 / tau - 1 / tf) + y0 * exp ((-(1 / tau - 1 / tf)) * t))) _ t :=
    (((hasDerivAt_id' _).fun_neg.div_const tf).exp.const_mul G0).fun_mul (((((hasDerivAt_id' _).const_mul (-(1 / tau - 1 / tf))).exp.const_sub 1).div_const (1 / tau - 1 / tf)).fun_add (((hasDerivAt_id' _).const_mul (-(1 / tau - 1 / tf))).exp.const_mul y0))
  rw [hder.deriv]
  grind

/-- For tau ≠ tf, the expression (1 − exp(−k·t))/k + y0·exp(−k·t) for the apparent lifetime takes the value y0 at t = 0. -/
theorem apparent_lifetime_at_flash_start (tau tf y0 : ℝ) (htau : 0 < tau) (htf : 0 < tf) (hy0 : 0 < y0)
    (hne : 1 / tau - 1 / tf ≠ 0) :
    (1 - exp ((-(1 / tau - 1 / tf)) * 0)) / (1 / tau - 1 / tf) + y0 * exp ((-(1 / tau - 1 / tf)) * 0) = y0 := by
  norm_num

/-- The derivative of the logarithm of the corrected lifetime yy·tf/(yy + tf) with respect to yy, multiplied by yy, equals tf/(yy + tf). This is the relative sensitivity of the corrected lifetime to yy at fixed tf. -/
theorem relative_sensitivity_of_corrected_lifetime (tf yy : ℝ) (htf : 0 < tf) (hyy : 0 < yy) :
    deriv (fun yy ↦ log (yy * tf / (yy + tf))) yy * yy = tf / (yy + tf) := by
  have hder : HasDerivAt (fun yy ↦ log (yy * tf / (yy + tf))) _ yy :=
    (((hasDerivAt_id' _).mul_const tf).fun_div ((hasDerivAt_id' _).add_const tf) (by positivity)).log (by positivity)
  rw [hder.deriv]
  field_simp
  ring

end ApparentCarrierLifetimeUnderAnExponentially
